import Mathlib

/-!
# Hole diffusion and relief contrast in the photoelectrochemical etching of a GaN grating

Light fringes of wavenumber K etch thick n-type GaN in an electrolyte. At depth z and lateral position x, holes are generated at the rate Ph·a·exp(−a·z)(1 + m cos Kx), where Ph is the mean entering photon flux, a the intensity attenuation constant and m the fringe visibility. The holes diffuse without field, with diffusion coefficient Dd, recombine with lifetime τ, and react at the surface with velocity ss. Their density is steady, and the surface is treated as flat and at rest. The inverse diffusion length is q = 1/√(Dd·τ), and k = √(K²+q²). The modulated part of the hole density is m·p(z) cos Kx. In this model the contrast transfer, the relief contrast divided by m, is the product of the surface factor (ss+Dd·q)/(ss+Dd·k) and the absorption factor (a+q)/(a+k).
-/

open Real

namespace HoleDiffusionAndReliefContrastIn

/-- For k ≠ a, the profile p(z) = Ph·a/(Dd·(k² − a²)) · [exp(−a·z) − (ss + Dd·a)/(ss + Dd·k) · exp(−k·z)] satisfies Dd·p′(0) = ss·p(0): the diffusion flux toward the surface equals the reaction flux. -/
theorem modulated_hole_profile_satisfies_surface_condition (a k Dd ss Ph : ℝ) (ha : 0 < a) (hk : 0 < k) (hDd : 0 < Dd) (hss : 0 < ss) (hPh : 0 < Ph)
    (hne : Dd * (k ^ 2 - a ^ 2) ≠ 0) :
    Dd * deriv (fun z ↦ Ph * a / (Dd * (k ^ 2 - a ^ 2)) * (exp ((-a) * z) - (ss + Dd * a) / (ss + Dd * k) * exp ((-k) * z))) 0 = ss * (Ph * a / (Dd * (k ^ 2 - a ^ 2)) * (exp ((-a) * 0) - (ss + Dd * a) / (ss + Dd * k) * exp ((-k) * 0))) := by
  have hder : HasDerivAt (fun z ↦ Ph * a / (Dd * (k ^ 2 - a ^ 2)) * (exp ((-a) * z) - (ss + Dd * a) / (ss + Dd * k) * exp ((-k) * z))) _ 0 :=
    (((hasDerivAt_id' _).const_mul (-a)).exp.fun_sub (((hasDerivAt_id' _).const_mul (-k)).exp.const_mul ((ss + Dd * a) / (ss + Dd * k)))).const_mul (Ph * a / (Dd * (k ^ 2 - a ^ 2)))
  rw [hder.deriv]
  field_simp
  ring

/-- The derivative of the surface factor (ss + Dd·q)/(ss + Dd·k) with respect to the reaction velocity ss is Dd·(k − q)/(ss + Dd·k)². -/
theorem surface_factor_derivative_in_reaction_velocity (k q Dd ss : ℝ) (hk : 0 < k) (hq : 0 < q) (hDd : 0 < Dd) (hss : 0 < ss) :
    deriv (fun ss ↦ (ss + Dd * q) / (ss + Dd * k)) ss = Dd * (k - q) / (ss + Dd * k) ^ 2 := by
  have hder : HasDerivAt (fun ss ↦ (ss + Dd * q) / (ss + Dd * k)) _ ss :=
    ((hasDerivAt_id' _).add_const (Dd * q)).fun_div ((hasDerivAt_id' _).add_const (Dd * k)) (by positivity)
  rw [hder.deriv]
  ring

/-- At k = a + 2q, the value at which the absorption factor is one half, the squared fringe wavenumber k² − q² factors as (a + q)(a + 3q). -/
theorem squared_wavenumber_at_half_absorption_factor (a q : ℝ) (ha : 0 < a) (hq : 0 < q) :
    (a + 2 * q) ^ 2 - q ^ 2 = (a + q) * (a + 3 * q) := by
  ring

end HoleDiffusionAndReliefContrastIn
